import Mathlib

/-!
# Transfer coefficient and branch asymmetry for proton-coupled oxidation at a metal electrode

A molecule at a metal electrode is oxidized while a proton moves from donor to acceptor within it. The equilibrium donor–acceptor distance R changes by ΔR = R_ox − R_red. Rates follow the golden rule for one pair of vibronic states, with coupling proportional to exp(−α(R − R_red)). Solvent and distance mode are classical and harmonic, with equal curvatures in both states. Only the metal level at the Fermi energy is counted, and the two states have equal free energy at overpotential η = 0.

Symbols: aa = αΔR; th = k_BT; w = eη, with e > 0 and η > 0 driving oxidation; Lm = λ + KΔR²/2, with solvent reorganization energy λ and force constant K of the distance mode.

Apart from a common prefactor, the logarithm of the rate is −(Lm − w + 2·aa·th)²/(4·Lm·th) for oxidation at η and −2·aa − (Lm − w − 2·aa·th)²/(4·Lm·th) for reduction at −η.
-/

open Real

namespace TransferCoefficientAndBranchAsymmetryFor

/-- The anodic transfer coefficient, k_BT times the derivative of the logarithm of the oxidation rate with respect to eη, equals 1/2 + aa·th/Lm − w/(2·Lm). -/
theorem anodic_transfer_coefficient_at_fermi_level (aa th w Lm : ℝ) (haa : 0 < aa) (hth : 0 < th) (hw : 0 < w) (hLm : 0 < Lm) :
    th * deriv (fun w ↦ (-(Lm - w + 2 * aa * th) ^ 2) / (4 * Lm * th)) w = 1 / 2 + aa * th / Lm - w / (2 * Lm) := by
  have hder : HasDerivAt (fun w ↦ (-(Lm - w + 2 * aa * th) ^ 2) / (4 * Lm * th)) _ w :=
    ((((hasDerivAt_id' _).const_sub Lm).add_const (2 * aa * th)).fun_pow 2).fun_neg.div_const (4 * Lm * th)
  rw [hder.deriv]
  field_simp
  ring

/-- The logarithm of the oxidation rate at η minus that of the reduction rate at −η equals 2·aa·w/Lm. -/
theorem log_ratio_of_oxidation_and_reduction_rates_at_opposite_overpotentials (aa th w Lm : ℝ) (haa : 0 < aa) (hth : 0 < th) (hw : 0 < w) (hLm : 0 < Lm) :
    (-(Lm - w + 2 * aa * th) ^ 2) / (4 * Lm * th) + 2 * aa + (Lm - w - 2 * aa * th) ^ 2 / (4 * Lm * th) = 2 * aa * w / Lm := by
  field_simp
  ring

end TransferCoefficientAndBranchAsymmetryFor
